import Mathlib

/-!
# Elastic energy and stress in a biaxially strained cubic (001) layer

A flat fluoride layer with a cubic crystal structure, such as CaF₂, lies on a thick, stress-free oxide with its (001) plane parallel to the surface. It is held at an equal biaxial in-plane strain ep, measured from the stress-free fluoride and taken as positive (tension). Linear elasticity is assumed, and the shear strains along the cube axes are zero. The elastic constants C₁₁ and C₁₂ are c11 and c12, both positive. The strain normal to the layer is ez, and w001 is the elastic free energy per stress-free volume. Where one in-plane strain is varied separately, it is called ex, while the other stays at ep.
-/

open Real

namespace ElasticEnergyAndStressInA

/-- For two equal in-plane strains ep and a normal strain ez, the cubic elastic energy density without shear equals (c11 + c12)·ep² + 2·c12·ep·ez + c11·ez²/2. -/
theorem elastic_energy_density_of_biaxially_strained_001_layer (c11 c12 ep ez w001 : ℝ) (hc11 : 0 < c11) (hc12 : 0 < c12) (hep : 0 < ep)
    (ew001 : w001 = c11 * (ep ^ 2 + ep ^ 2 + ez ^ 2) / 2 + c12 * (ep * ep + ep * ez + ez * ep)) :
    w001 = (c11 + c12) * ep ^ 2 + 2 * c12 * ep * ez + c11 * ez ^ 2 / 2 := by
  subst ew001
  ring

/-- At the normal strain −2·c12·ep/c11, the normal stress, which is the derivative of the elastic energy density with respect to ez, is zero. -/
theorem normal_stress_zero_at_relaxed_normal_strain (c11 c12 ep : ℝ) (hc11 : 0 < c11) (hc12 : 0 < c12) (hep : 0 < ep) :
    deriv (fun ez ↦ c11 * (ep ^ 2 + ep ^ 2 + ez ^ 2) / 2 + c12 * (ep * ep + ep * ez + ez * ep)) ((-2) * c12 * ep / c11) = 0 := by
  have hder : HasDerivAt (fun ez ↦ c11 * (ep ^ 2 + ep ^ 2 + ez ^ 2) / 2 + c12 * (ep * ep + ep * ez + ez * ep)) _ ((-2) * c12 * ep / c11) :=
    (((((hasDerivAt_id' _).fun_pow 2).const_add (ep ^ 2 + ep ^ 2)).const_mul c11).div_const 2).fun_add (((((hasDerivAt_id' _).const_mul ep).const_add (ep * ep)).fun_add ((hasDerivAt_id' _).mul_const ep)).const_mul c12)
  rw [hder.deriv]
  grind

/-- With the normal strain equal to −2·c12·ep/c11, the elastic energy density is the modulus c11 + c12 − 2·c12²/c11 times ep². -/
theorem relaxed_energy_density_eq_modulus_mul_strain_sq (c11 c12 ep : ℝ) (hc11 : 0 < c11) (hc12 : 0 < c12) (hep : 0 < ep) :
    c11 * (ep ^ 2 + ep ^ 2 + ((-2) * c12 * ep / c11) ^ 2) / 2 + c12 * (ep * ep + ep * ((-2) * c12 * ep / c11) + (-2) * c12 * ep / c11 * ep) = (c11 + c12 - 2 * c12 ^ 2 / c11) * ep ^ 2 := by
  field_simp
  ring

/-- The in-plane stress, which is the derivative of the elastic energy density with respect to ex at ex = ep, equals (c11 + c12 − 2·c12²/c11)·ep. The other in-plane strain is held at ep and the normal strain at −2·c12·ep/c11. -/
theorem in_plane_stress_eq_modulus_mul_strain (c11 c12 ep : ℝ) (hc11 : 0 < c11) (hc12 : 0 < c12) (hep : 0 < ep) :
    deriv (fun ex ↦ c11 * (ex ^ 2 + ep ^ 2 + ((-2) * c12 * ep / c11) ^ 2) / 2 + c12 * (ex * ep + ep * ((-2) * c12 * ep / c11) + (-2) * c12 * ep / c11 * ex)) ep = (c11 + c12 - 2 * c12 ^ 2 / c11) * ep := by
  have hder : HasDerivAt (fun ex ↦ c11 * (ex ^ 2 + ep ^ 2 + ((-2) * c12 * ep / c11) ^ 2) / 2 + c12 * (ex * ep + ep * ((-2) * c12 * ep / c11) + (-2) * c12 * ep / c11 * ex)) _ ep :=
    ((((((hasDerivAt_id' _).fun_pow 2).add_const (ep ^ 2)).add_const (((-2) * c12 * ep / c11) ^ 2)).const_mul c11).div_const 2).fun_add (((((hasDerivAt_id' _).mul_const ep).add_const (ep * ((-2) * c12 * ep / c11))).fun_add ((hasDerivAt_id' _).const_mul ((-2) * c12 * ep / c11))).const_mul c12)
  rw [hder.deriv]
  ring

end ElasticEnergyAndStressInA
